import Mathlib

/-!
# Acid release in nickel-phosphorus plating with partly dissociated phosphite

A hypophosphite bath at constant volume and pH reduces Ni²⁺ to a deposit of nickel and neutral phosphorus. Hypophosphite, counted as H₂PO₂⁻, ends as deposited phosphorus or as phosphite, which is present as H₂PO₃⁻ and HPO₃²⁻. Hydrogen leaves as H₂, no outside oxidant takes part, and removing Ni²⁺ does not change the protonation of any ligand.

Per nickel atom, r is the number of phosphorus atoms deposited and g the number of H₂ molecules evolved. The fraction of phosphite present as HPO₃²⁻ is x, and u is the concentration ratio [HPO₃²⁻]/[H₂PO₃⁻], so that x = u/(1 + u). The balance of atoms and charge gives 1 + r/2 + g phosphite ions formed and 2 − r + x(1 + r/2 + g) protons released per nickel atom.
-/

open Real

namespace AcidReleaseInNickelPhosphorusPlating

/-- At fixed phosphorus content and fixed dissociated fraction x of the phosphite, the derivative of the acid release with respect to the amount of H₂ evolved is x. -/
theorem deriv_acid_release_wrt_hydrogen_evolution (r g x : ℝ) (hr : 0 < r) (hg : 0 < g) (hx : 0 < x) :
    deriv (fun g ↦ 2 - r + x * (1 + r / 2 + g)) g = x := by
  have hder : HasDerivAt (fun g ↦ 2 - r + x * (1 + r / 2 + g)) _ g :=
    (((hasDerivAt_id' _).const_add (1 + r / 2)).const_mul x).const_add (2 - r)
  rw [hder.deriv]
  ring

/-- The derivative of the acid release with respect to the ratio u of HPO₃²⁻ to H₂PO₃⁻, taken at u = 0, equals the number of phosphite ions formed per nickel atom, 1 + r/2 + g. -/
theorem deriv_acid_release_wrt_phosphite_ratio_at_zero (r g : ℝ) (hr : 0 < r) (hg : 0 < g) :
    deriv (fun u ↦ 2 - r + (1 + r / 2 + g) * u / (1 + u)) 0 = 1 + r / 2 + g := by
  have hder : HasDerivAt (fun u ↦ 2 - r + (1 + r / 2 + g) * u / (1 + u)) _ 0 :=
    (((hasDerivAt_id' _).const_mul (1 + r / 2 + g)).fun_div ((hasDerivAt_id' _).const_add 1) (by positivity)).const_add (2 - r)
  rw [hder.deriv]
  ring

end AcidReleaseInNickelPhosphorusPlating
